import Mathlib

/-!
# Settling of a current-programmed pixel on a resistive data line

A constant current I flows along a uniform data line (resistance R, capacitance C_L) into a pixel (capacitance C_s) whose diode-connected transistor draws kv²/2 at overdrive v, initially zero. The pixel's distance from the driver, in line lengths, is a. Put φ = C_L/(C_L+C_s), bb = a³+(1−a)³, Ac = φa²/2, Bc = φ²·bb/3, v∞ = √(2I/k) and ε = RI/v∞; θ is time in units of (C_L+C_s)v∞/I.

The following results are taken as given. To first order in ε, the slow waveform after the initial transient is v/v∞ = tanh θ − ε(Ac−Bc+2Bc·ln cosh θ)/cosh²θ, and the resistance delays settling to a relative current error δ by RC_L[a²/2+mq(1/3−a+a²)], where mq = φ(ln(1/δ)−1). For C_s = 0 and negligible transistor current, v/v∞ approaches a linear ramp with intercept ε(1/3−a+a²/2).
-/

open Real

namespace SettlingOfACurrentProgrammedPixel

/-- For a pixel at position a > 0, the geometric factor bb = a³ + (1 − a)³ equals 1 − 3a + 3a². -/
theorem geometric_factor_eq_quadratic (a bb : ℝ) (ha : 0 < a) (ebb : bb = a ^ 3 + (1 - a) ^ 3) :
    bb = 1 - 3 * a + 3 * a ^ 2 := by
  subst ebb
  ring

/-- The coefficient of ε in the slow waveform, extrapolated back to θ = 0, equals Bc − Ac. -/
theorem waveform_correction_at_time_zero (Ac Bc : ℝ) (hAc : 0 < Ac) (hBc : 0 < Bc) :
    (-(Ac - Bc + 2 * Bc * log (cosh 0))) / (cosh 0) ^ 2 = Bc - Ac := by
  norm_num

/-- For a > 0, the ramp intercept divided by ε, 1/3 − a + a²/2, equals bb/3 − a²/2, which is Bc − Ac at φ = 1. -/
theorem ramp_intercept_in_terms_of_geometric_factor (a bb : ℝ) (ha : 0 < a) (ebb : bb = a ^ 3 + (1 - a) ^ 3) :
    1 / 3 - a + a ^ 2 / 2 = bb / 3 - a ^ 2 / 2 := by
  subst ebb
  ring

/-- For mq > 0, the first-order settling delay in units of RC_L, a²/2 + mq(1/3 − a + a²), takes the value mq(2 + mq)/(6(1 + 2mq)) at the pixel position a = mq/(1 + 2mq). -/
theorem settling_delay_at_position_mq_div_one_add_two_mq (mq : ℝ) (hmq : 0 < mq) :
    (mq / (1 + 2 * mq)) ^ 2 / 2 + mq * (1 / 3 - mq / (1 + 2 * mq) + (mq / (1 + 2 * mq)) ^ 2) = mq * (2 + mq) / (6 * (1 + 2 * mq)) := by
  field_simp
  ring

end SettlingOfACurrentProgrammedPixel
